import Mathlib

/-!
# Condensation of ammonium chloride from ammonia and hydrogen chloride

Pure solid NH₄Cl deposits, without nucleation barrier, from ideal NH₃ and HCl (initial partial pressures a, b; total pressure P). For NH₄Cl(s) ⇌ NH₃ + HCl with standard enthalpy H, entropy S and equilibrium constant K, write hh = H/R, ss = S/R (R: gas constant) and xx = Q = ab/p°² (p°: standard pressure). For constant H and S, ln K = ss−hh/T, and deposition starts at T_c = hh/LL, where LL = ss−ln(xx). The undercooling is DD = T_c−T, and uu = ln(Q/K) is the logarithmic supersaturation. Further, rr = b/a and zs = 4·rr·exp(−uu)/(1−rr)². With abundant inert carrier and rr < 1, the HCl fraction remaining at equilibrium is (1−rr)(√(1+zs)−1)/(2·rr). With a constant reaction heat capacity C, gm = C/R, and H and S refer to the temperature tr. The symbol tt means T_c in the undercooling theorem and the temperature T elsewhere.
-/

open Real

namespace CondensationOfAmmoniumChlorideFromAmmonia

/-- At fixed entropy and Q, the derivative of the condensation temperature T_c with respect to hh = H/R, divided by T_c, is 1/hh. -/
theorem threshold_relative_sensitivity_to_enthalpy (xx ss hh : ℝ) (hxx : 0 < xx) (hss : 0 < ss) (hhh : 0 < hh)
    (hne : hh / (ss - log xx) ≠ 0) (hne1 : ss - log xx ≠ 0) :
    deriv (fun hh ↦ hh / (ss - log xx)) hh / (hh / (ss - log xx)) = 1 / hh := by
  have hder : HasDerivAt (fun hh ↦ hh / (ss - log xx)) _ hh :=
    (hasDerivAt_id' _).div_const (ss - log xx)
  rw [hder.deriv]
  field_simp

/-- At fixed enthalpy and Q, the derivative of T_c with respect to ss = S/R, divided by T_c, is −1/(ss − ln xx). -/
theorem threshold_relative_sensitivity_to_entropy (xx ss hh : ℝ) (hxx : 0 < xx) (hss : 0 < ss) (hhh : 0 < hh)
    (hne : hh / (ss - log xx) ≠ 0) (hne1 : ss - log xx ≠ 0) :
    deriv (fun ss ↦ hh / (ss - log xx)) ss / (hh / (ss - log xx)) = (-1) / (ss - log xx) := by
  have hder : HasDerivAt (fun ss ↦ hh / (ss - log xx)) _ ss :=
    (hasDerivAt_const _ hh).fun_div ((hasDerivAt_id' _).sub_const (log xx)) hne1
  rw [hder.deriv]
  field_simp
  ring

/-- At fixed enthalpy and entropy, the logarithmic derivative (Q/T_c)·dT_c/dQ of the condensation temperature with respect to the pressure product Q = xx is 1/(ss − ln xx). -/
theorem threshold_logarithmic_sensitivity_to_pressure_product (xx ss hh : ℝ) (hxx : 0 < xx) (hss : 0 < ss) (hhh : 0 < hh)
    (hne : hh / (ss - log xx) ≠ 0) (hne1 : ss - log xx ≠ 0) :
    deriv (fun xx ↦ hh / (ss - log xx)) xx * xx / (hh / (ss - log xx)) = 1 / (ss - log xx) := by
  have hder : HasDerivAt (fun xx ↦ hh / (ss - log xx)) _ xx :=
    (hasDerivAt_const _ hh).fun_div (((hasDerivAt_id' _).log (by positivity)).const_sub ss) hne1
  rw [hder.deriv]
  field_simp
  ring

/-- The logarithmic supersaturation LL·(T_c/(T_c − DD) − 1), as a function of the undercooling DD, has slope LL/T_c at DD = 0. Here tt is T_c. -/
theorem supersaturation_slope_at_zero_undercooling (tt LL : ℝ) (htt : 0 < tt) (hLL : 0 < LL) (hne : tt - 0 ≠ 0) :
    deriv (fun DD ↦ LL * (tt / (tt - DD) - 1)) 0 = LL / tt := by
  have hder : HasDerivAt (fun DD ↦ LL * (tt / (tt - DD) - 1)) _ 0 :=
    (((hasDerivAt_const _ tt).fun_div ((hasDerivAt_id' _).const_sub tt) (by positivity)).sub_const 1).const_mul LL
  rw [hder.deriv]
  field_simp
  ring

/-- At ε = 2·rr/(1 + rr), the value of ε = 2b/P without carrier gas (P = a + b), the coefficient m = 1 + rr − 2ε of the small-deposit law (deposited fraction ≈ uu/m) equals (1 − rr)²/(1 + rr). -/
theorem depletion_coefficient_without_carrier (rr : ℝ) (hrr : 0 < rr) :
    1 + rr - 2 * (2 * rr / (1 + rr)) = (1 - rr) ^ 2 / (1 + rr) := by
  field_simp
  ring

/-- The expression for the remaining HCl fraction, with √(1 + zs) − 1 replaced by its small-zs term zs/2, equals exp(−uu)/(1 − rr). -/
theorem remaining_hcl_leading_term_for_excess_ammonia (uu rr zs : ℝ) (huu : 0 < uu) (hrr : 0 < rr) (hne : (1 - rr) ^ 2 ≠ 0) (hne1 : 1 - rr ≠ 0)
    (ezs : zs = 4 * rr * exp (-uu) / (1 - rr) ^ 2) :
    (1 - rr) / (2 * rr) * zs / 2 = exp (-uu) / (1 - rr) := by
  subst ezs
  field_simp
  ring

/-- The square of (1 − rr)·√zs/(2·rr), the leading large-zs term of the remaining HCl fraction, equals exp(−uu)/rr. -/
theorem remaining_hcl_squared_leading_term_near_stoichiometry (uu rr zs : ℝ) (huu : 0 < uu) (hrr : 0 < rr) (hne : (1 - rr) ^ 2 ≠ 0)
    (ezs : zs = 4 * rr * exp (-uu) / (1 - rr) ^ 2) :
    ((1 - rr) / (2 * rr)) ^ 2 * zs = exp (-uu) / rr := by
  subst ezs
  grind

/-- Adding Kirchhoff's terms gm·ln(tt/tr) to ss and gm·(tt − tr) to hh changes ln K = ss − hh/tt by gm·(ln(tt/tr) − 1 + tr/tt). This is stated for a positive reaction heat capacity, gm > 0. -/
theorem heat_capacity_correction_to_log_equilibrium_constant (ss hh tt tr gm : ℝ) (hss : 0 < ss) (hhh : 0 < hh) (htt : 0 < tt) (htr : 0 < tr)
    (hgm : 0 < gm) :
    ss + gm * log (tt / tr) - (hh + gm * (tt - tr)) / tt = ss - hh / tt + gm * (log (tt / tr) - 1 + tr / tt) := by
  field_simp
  ring

/-- For gm > 0, the derivative of the heat-capacity-corrected ln K with respect to the temperature tt is (hh + gm·(tt − tr))/tt², the reaction enthalpy at tt divided by R·tt². -/
theorem vant_hoff_equation_with_constant_heat_capacity (ss hh tt tr gm : ℝ) (hss : 0 < ss) (hhh : 0 < hh) (htt : 0 < tt) (htr : 0 < tr)
    (hgm : 0 < gm) :
    deriv (fun tt ↦ ss - hh / tt + gm * (log (tt / tr) - 1 + tr / tt)) tt = (hh + gm * (tt - tr)) / tt ^ 2 := by
  have hder : HasDerivAt (fun tt ↦ ss - hh / tt + gm * (log (tt / tr) - 1 + tr / tt)) _ tt :=
    (((hasDerivAt_const _ hh).fun_div (hasDerivAt_id' _) (by positivity)).const_sub ss).fun_add ((((((hasDerivAt_id' _).div_const tr).log (by positivity)).sub_const 1).fun_add ((hasDerivAt_const _ tr).fun_div (hasDerivAt_id' _) (by positivity))).const_mul gm)
  rw [hder.deriv]
  field_simp
  ring

end CondensationOfAmmoniumChlorideFromAmmonia
